import Mathlib

/-!
# Unit fraction and mole fraction in a borosilicate glass model

Borosilicate glass is modelled as a mixture of silica units, each holding m SiO₂ molecules, with single B₂O₃ molecules. Its composition can be given in two ways: x is the fraction of silica units among all mixing units (silica units plus B₂O₃ molecules), and y is the mole fraction of SiO₂ among all molecules, SiO₂ and B₂O₃. One mole of molecules contains s = y/m + 1 − y moles of mixing units. Counting molecules gives y = m x/(m x + 1 − x), and counting units gives x = y/(m s).
-/

open Real

namespace UnitFractionAndMoleFractionIn

/-- Converting the fraction of silica units into the mole fraction of SiO₂ and back again returns the original fraction x. -/
theorem unit_fraction_recovered_from_mole_fraction (x m : ℝ) (hx : 0 < x) (hm : 0 < m)
    (hne : m * (m * x / (m * x + 1 - x) / m + 1 - m * x / (m * x + 1 - x)) ≠ 0)
    (hne1 : m * x + 1 - x ≠ 0) :
    m * x / (m * x + 1 - x) / (m * (m * x / (m * x + 1 - x) / m + 1 - m * x / (m * x + 1 - x))) = x := by
  field_simp
  ring

/-- At constant m, the derivative of the fraction of silica units with respect to the mole fraction y of SiO₂ is 1/(m s²). -/
theorem deriv_unit_fraction_wrt_mole_fraction (y m s : ℝ) (hy : 0 < y) (hm : 0 < m) (hne : m * (y / m + 1 - y) ≠ 0)
    (hne1 : m * s ^ 2 ≠ 0) (es : s = y / m + 1 - y) :
    deriv (fun y ↦ y / (m * (y / m + 1 - y))) y = 1 / (m * s ^ 2) := by
  subst es
  have hder : HasDerivAt (fun y ↦ y / (m * (y / m + 1 - y))) _ y :=
    (hasDerivAt_id' _).fun_div (((((hasDerivAt_id' _).div_const m).add_const 1).fun_sub (hasDerivAt_id' _)).const_mul m) hne
  rw [hder.deriv]
  field_simp
  ring

end UnitFractionAndMoleFractionIn
